import Mathlib

/-!
# Deuteron line shape in isotropic rotational diffusion: frequencies and coefficients

A deuteron with an axial electric field gradient in a strong magnetic field is assumed to have levels Eₘ/ħ = −t·m + (2πC/4)·P2·(3m²−2). Here t is the Larmor angular frequency, C the quadrupole coupling constant (an ordinary frequency), x the cosine of the axis–field angle, and P2 = (3x²−1)/2. Write Δ = 3πC/2. The axis undergoes isotropic rotational diffusion with constant Dᵣ, and d = Dᵣ/Δ.

Expanding the stochastic Liouville equation in normalised Legendre polynomials of degree L gives a continued fraction for the line shape. In this basis cc is the squared matrix element of x between degrees L−1 and L, aL the diagonal element of P2, and b2 its element between degrees 2 and 4. Cutting the fraction at L = 2 changes the motional term in its top denominator by at most ε₂ = (6/20)·(b2/(6d))² times the Redfield rate Δ²/(30Dᵣ).
-/

open Real

namespace DeuteronLineShapeInIsotropicRotational

/-- For x > 0, the spacing (E₋₁ − E₀)/ħ between the levels m = −1 and m = 0 equals the Larmor angular frequency t plus the quadrupolar offset (3πC/2)·P2. -/
theorem upper_transition_frequency (x t C P2 : ℝ) (hx : 0 < x) (ht : 0 < t) (hC : 0 < C) (eP2 : P2 = (3 * x ^ 2 - 1) / 2) :
    (-t) * (-1) + 2 * π * C / 4 * ((3 * x ^ 2 - 1) / 2) * (3 * (-1) ^ 2 - 2) - ((-t) * 0 + 2 * π * C / 4 * ((3 * x ^ 2 - 1) / 2) * (3 * 0 ^ 2 - 2)) = t + 3 * π * C / 2 * P2 := by
  subst eP2
  ring

/-- For x > 0, the spacing (E₀ − E₁)/ħ between the levels m = 0 and m = 1 equals the Larmor angular frequency t minus the quadrupolar offset (3πC/2)·P2. -/
theorem lower_transition_frequency (x t C P2 : ℝ) (hx : 0 < x) (ht : 0 < t) (hC : 0 < C) (eP2 : P2 = (3 * x ^ 2 - 1) / 2) :
    (-t) * 0 + 2 * π * C / 4 * ((3 * x ^ 2 - 1) / 2) * (3 * 0 ^ 2 - 2) - ((-t) * 1 + 2 * π * C / 4 * ((3 * x ^ 2 - 1) / 2) * (3 * 1 ^ 2 - 2)) = t - 3 * π * C / 2 * P2 := by
  subst eP2
  ring

/-- For nonzero denominators, 3/2 times the sum of the squared Legendre recurrence coefficients cc = L²/(4L² − 1) and (L+1)²/(4(L+1)² − 1), minus 1/2, equals aL = L(L+1)/((2L−1)(2L+3)). -/
theorem p2_diagonal_element_from_recurrence_coefficients (L aL cc : ℝ) (hne : (2 * L - 1) * (2 * L + 3) ≠ 0) (hne1 : 4 * L ^ 2 - 1 ≠ 0)
    (hne2 : 4 * (L + 1) ^ 2 - 1 ≠ 0) (eaL : aL = L * (L + 1) / ((2 * L - 1) * (2 * L + 3)))
    (ecc : cc = L ^ 2 / (4 * L ^ 2 - 1)) :
    3 * (cc + (L + 1) ^ 2 / (4 * (L + 1) ^ 2 - 1)) / 2 - 1 / 2 = aL := by
  subst ecc eaL
  grind

/-- With b2 = 3(L+1)(L+2)/(2(2L+3)√((2L+1)(2L+5))) at L = 2, the error factor ε₂ = (6/20)·(b2/(6d))² equals 3/(2450d²), that is, (3/2450)·(Δ/Dᵣ)². -/
theorem error_factor_of_shortest_cut (d b2 : ℝ) (hd : 0 < d)
    (eb2 : b2 = 3 * (2 + 1) * (2 + 2) / (2 * (2 * 2 + 3) * √((2 * 2 + 1) * (2 * 2 + 5)))) :
    6 / 20 * (b2 / (6 * d)) ^ 2 = 3 / (2450 * d ^ 2) := by
  subst eb2
  field_simp
  rw [Real.sq_sqrt (by positivity)]
  ring

/-- With Δ = 3πC/2, the factor Δ²/5, which multiplies the correlation time 1/(6Dᵣ) in the Redfield rate, equals 9π²C²/20. -/
theorem redfield_prefactor_in_terms_of_quadrupole_coupling (C : ℝ) (hC : 0 < C) :
    (3 * π * C / 2) ^ 2 / 5 = 9 * π ^ 2 * C ^ 2 / 20 := by
  ring

end DeuteronLineShapeInIsotropicRotational
